import Mathlib

/-!
# The CR-CC(2,3) triples correction in a two-bond-state model of stretched H₂O

Stretched H₂O is modelled by two two-level systems, an O–H bond A (configurations σ², σ*²) and the remainder B: H = Δ·n_A + v·X_A + ω·n_B + g·n_A·X_B, where n counts excitations and X exchanges levels. The positive energies Δ, v, ω, g are Ds, Vs, om, gs. Rs is R = √(Δ²+4v²), and ws is w = (1−Δ/R)/2, the σ*² weight at g = 0.

These coupled-cluster singles-and-doubles results are taken as given: the lower-branch doubles amplitude ts, t = (Δ−R)/(2v); the energy E_P = vt; the triples moment gt; and the left-eigenvector components lam1, λ₁ = −gw/ω (singles), and lam2, λ₂ = −v/R (doubles).

dels is δ = −g²[w²/ω + w(1−w)/(R+ω)]; delg is the same expression with arbitrary positive Rg, wg in place of R, w. ε denotes the exact energy minus E_P.
-/

open Real

namespace TheCrCcTriplesCorrectionIn

/-- The CR-CC(2,3) triples correction −gt(gλ₂ + vλ₁)/(R + ω) equals the closed form δ = −g²[w²/ω + w(1 − w)/(R + ω)]. -/
theorem triples_correction_closed_form (Ds Vs om gs Rs ws dels lam1 lam2 ts : ℝ) (hDs : 0 < Ds) (hVs : 0 < Vs) (hom : 0 < om)
    (hgs : 0 < gs) (eRs : Rs = √(Ds ^ 2 + 4 * Vs ^ 2)) (ews : ws = (1 - Ds / Rs) / 2)
    (edels : dels = (-gs ^ 2) * (ws ^ 2 / om + ws * (1 - ws) / (Rs + om)))
    (elam1 : lam1 = (-gs) * ws / om) (elam2 : lam2 = (-Vs) / Rs)
    (ets : ts = (Ds - Rs) / (2 * Vs)) :
    (-gs) * ts * (gs * lam2 + Vs * lam1) / (Rs + om) = dels := by
  subst ets elam2 elam1 edels ews eRs
  field_simp
  ring

/-- The expression −g²(wR − ε)(ω + wR − ε)/[(R − ε)(ω − ε)(R + ω − ε)], the right side of the equation for the exact energy shift ε, equals the closed form δ when evaluated at ε = 0. -/
theorem energy_equation_rhs_at_zero_eq_triples_correction (om gs Rg wg delg : ℝ) (hom : 0 < om) (hgs : 0 < gs) (hRg : 0 < Rg) (hwg : 0 < wg)
    (hne : (Rg - 0) * (om - 0) * (Rg + om - 0) ≠ 0)
    (edelg : delg = (-gs ^ 2) * (wg ^ 2 / om + wg * (1 - wg) / (Rg + om))) :
    (-gs ^ 2) * (wg * Rg - 0) * (om + wg * Rg - 0) / ((Rg - 0) * (om - 0) * (Rg + om - 0)) = delg := by
  subst edelg
  grind

end TheCrCcTriplesCorrectionIn
